import Mathlib

/-!
# Levelling AlGaAs on a rotating satellite with two precursor diffusivities

Hydrogen carries dilute aluminium and gallium precursors radially outward through a gap, and AlGaAs grows on a rotating satellite centred at distance R₀ from the reactor axis. Radial diffusion is neglected, and each precursor's concentration falls as exp(−a r²), where r is the distance from that axis. Qf is the total volume flow and hg the gap height. On the satellite, x is the turn-averaged aluminium fraction at the centre, and y is the squared distance from that centre divided by R₀². To first order in y, the turn-averaged growth rates relative to the centre are 1 + bA·y for aluminium and 1 + bG·y for gallium. Every group-III atom adds the same volume to the film. The aluminium precursor's diffusivity is 1 + d times the gallium precursor's, and al is a·R₀² for gallium.
-/

open Real

namespace LevellingAlgaasOnARotatingSatellite

/-- For a concentration factor exp(−a r²), the mean gas velocity times the radial derivative equals −a·Qf/(π·hg) times that same factor. -/
theorem radial_convection_of_gaussian_profile (r Qf hg a : ℝ) (hr : 0 < r) (hQf : 0 < Qf) (hhg : 0 < hg) (ha : 0 < a) :
    Qf / (2 * π * r * hg) * deriv (fun r ↦ exp ((-a) * r ^ 2)) r = (-a) * Qf / (π * hg) * exp ((-a) * r ^ 2) := by
  have hder : HasDerivAt (fun r ↦ exp ((-a) * r ^ 2)) _ r :=
    (((hasDerivAt_id' _).fun_pow 2).const_mul (-a)).exp
  rw [hder.deriv]
  field_simp
  ring

/-- The derivative of the local aluminium fraction with respect to y, taken at the satellite centre, is x(1 − x)(bA − bG). -/
theorem deriv_aluminium_fraction_at_centre (x bA bG : ℝ) (hx : 0 < x) (hbA : 0 < bA) (hbG : 0 < bG)
    (hne : (1 - x) * (1 + bG * 0) + x * (1 + bA * 0) ≠ 0) :
    deriv (fun y ↦ x * (1 + bA * y) / ((1 - x) * (1 + bG * y) + x * (1 + bA * y))) 0 = x * (1 - x) * (bA - bG) := by
  have hder : HasDerivAt (fun y ↦ x * (1 + bA * y) / ((1 - x) * (1 + bG * y) + x * (1 + bA * y))) _ 0 :=
    ((((hasDerivAt_id' _).const_mul bA).const_add 1).const_mul x).fun_div (((((hasDerivAt_id' _).const_mul bG).const_add 1).const_mul (1 - x)).fun_add ((((hasDerivAt_id' _).const_mul bA).const_add 1).const_mul x)) (by positivity)
  rw [hder.deriv]
  ring

/-- The flow that nulls the quadratic thickness error, divided by the flow that does so for gallium alone, is (1 − x + x(1 + d)²)/(1 − x + x(1 + d)). Its derivative with respect to d at d = 0 is x. -/
theorem deriv_thickness_levelling_flow_ratio (x : ℝ) (hx : 0 < x) (hne : 1 - x + x * (1 + 0) ≠ 0) :
    deriv (fun d ↦ (1 - x + x * (1 + d) ^ 2) / (1 - x + x * (1 + d))) 0 = x := by
  have hder : HasDerivAt (fun d ↦ (1 - x + x * (1 + d) ^ 2) / (1 - x + x * (1 + d))) _ 0 :=
    (((((hasDerivAt_id' _).const_add 1).fun_pow 2).const_mul x).const_add (1 - x)).fun_div ((((hasDerivAt_id' _).const_add 1).const_mul x).const_add (1 - x)) (by positivity)
  rw [hder.deriv]
  ring

/-- With bA = (1 + d)al((1 + d)al − 1) and bG = al(al − 1), the difference bA − bG of the quadratic growth-rate coefficients equals al·d((2 + d)al − 1). -/
theorem growth_coefficient_difference_factored (al d : ℝ) (hal : 0 < al) (hd : 0 < d) :
    (1 + d) * al * ((1 + d) * al - 1) - al * (al - 1) = al * d * ((2 + d) * al - 1) := by
  ring

end LevellingAlgaasOnARotatingSatellite
